import Mathlib

/-!
# A kick on two harmonically bound atoms and the temperature rise of a cell after an ion impact

An ion strikes a slab resting on fixed atoms, without heat removal; vibrations before and after are classical and harmonic.

In a one-dimensional example, atom 1 (mass 2m) is tied to a wall by stiffness 2κ, and atom 2 (mass m) to atom 1 by stiffness κ. Both rest in equilibrium until atom 2 receives velocity v at time t = 0. With w = √(κ/(2m)), the lower angular frequency, the displacements are taken as u₁ = v/(3w)·(sin(wt) − sin(2wt)/2) and u₂ = v/(3w)·(2 sin(wt) + sin(2wt)/2).

The cell's temperature is taken as its vibrational energy divided by 3·kk times its mobile atom count, kk being the Boltzmann constant. Nn is the final count, nu the net number of mobile atoms lost, Tz the initial temperature, and Ed the vibrational energy gained. All variables are assumed positive.
-/

open Real

namespace AKickOnTwoHarmonicallyBound

/-- The velocity of atom 1, the time derivative of u₁, is v·(cos(wt) − cos(2wt))/3. -/
theorem velocity_of_wall_bound_atom (t w v : ℝ) (ht : 0 < t) (hw : 0 < w) (hv : 0 < v) :
    deriv (fun t ↦ v / (3 * w) * (sin (w * t) - sin (2 * w * t) / 2)) t = v * (cos (w * t) - cos (2 * w * t)) / 3 := by
  have hder : HasDerivAt (fun t ↦ v / (3 * w) * (sin (w * t) - sin (2 * w * t) / 2)) _ t :=
    (((hasDerivAt_id' _).const_mul w).sin.fun_sub (((hasDerivAt_id' _).const_mul (2 * w)).sin.div_const 2)).const_mul (v / (3 * w))
  rw [hder.deriv]
  field_simp

/-- The velocity of the kicked atom 2, the time derivative of u₂, is v·(2 cos(wt) + cos(2wt))/3. -/
theorem velocity_of_kicked_atom (t w v : ℝ) (ht : 0 < t) (hw : 0 < w) (hv : 0 < v) :
    deriv (fun t ↦ v / (3 * w) * (2 * sin (w * t) + sin (2 * w * t) / 2)) t = v * (2 * cos (w * t) + cos (2 * w * t)) / 3 := by
  have hder : HasDerivAt (fun t ↦ v / (3 * w) * (2 * sin (w * t) + sin (2 * w * t) / 2)) _ t :=
    ((((hasDerivAt_id' _).const_mul w).sin.const_mul 2).fun_add (((hasDerivAt_id' _).const_mul (2 * w)).sin.div_const 2)).const_mul (v / (3 * w))
  rw [hder.deriv]
  field_simp

/-- The total kinetic energy of the two atoms, of masses 2m and m, equals the kick energy mv²/2 times (2/3)·cos²(wt) + (1/3)·cos²(2wt). -/
theorem total_kinetic_energy_after_kick (t w v m : ℝ) (ht : 0 < t) (hw : 0 < w) (hv : 0 < v) (hm : 0 < m) :
    m * (deriv (fun t ↦ v / (3 * w) * (sin (w * t) - sin (2 * w * t) / 2)) t) ^ 2 + m * (deriv (fun t ↦ v / (3 * w) * (2 * sin (w * t) + sin (2 * w * t) / 2)) t) ^ 2 / 2 = m * v ^ 2 / 2 * (2 * (cos (w * t)) ^ 2 / 3 + (cos (2 * w * t)) ^ 2 / 3) := by
  have hder1 : HasDerivAt (fun t ↦ v / (3 * w) * (sin (w * t) - sin (2 * w * t) / 2)) _ t :=
    (((hasDerivAt_id' _).const_mul w).sin.fun_sub (((hasDerivAt_id' _).const_mul (2 * w)).sin.div_const 2)).const_mul (v / (3 * w))
  have hder2 : HasDerivAt (fun t ↦ v / (3 * w) * (2 * sin (w * t) + sin (2 * w * t) / 2)) _ t :=
    ((((hasDerivAt_id' _).const_mul w).sin.const_mul 2).fun_add (((hasDerivAt_id' _).const_mul (2 * w)).sin.div_const 2)).const_mul (v / (3 * w))
  rw [hder1.deriv, hder2.deriv]
  field_simp
  ring

/-- If a cell starts with vibrational energy 3·(Nn + nu)·kk·Tz, gains Ed and ends with Nn mobile atoms, its final temperature exceeds Tz by (Ed + 3·nu·kk·Tz)/(3·Nn·kk). -/
theorem temperature_rise_with_atom_loss (Nn nu Ed Tz kk : ℝ) (hNn : 0 < Nn) (hnu : 0 < nu) (hEd : 0 < Ed) (hTz : 0 < Tz)
    (hkk : 0 < kk) :
    (3 * (Nn + nu) * kk * Tz + Ed) / (3 * Nn * kk) - Tz = (Ed + 3 * nu * kk * Tz) / (3 * Nn * kk) := by
  field_simp
  ring

end AKickOnTwoHarmonicallyBound
